import Mathlib

/-!
# Resistance and spin-transfer torque of a symmetric spin valve

Two ferromagnets are joined by a normal-metal spacer through identical contacts that conserve spin along the axis of their magnet. Transport is steady and linear in the bias. The ferromagnets are reservoirs that absorb transverse spin, and the spacer has an isotropic potential matrix, no resistance of its own and no spin relaxation.

Each contact has the conductances G↑ and G↓ for the two spins and a real mixing conductance G_m for spin transverse to the magnet's axis. Then p = (G↑ − G↓)/(G↑ + G↓) and w = 2G_m/(G↑ + G↓). The angle between the magnetic axes is th, x = tan(th/2), and y = w/(1 − p²). Resistances are in units of the resistance at parallel alignment. The torque is that on one magnet at a fixed current I, in units of ħI/2e, with e the elementary charge.
-/

open Real

namespace ResistanceAndSpinTransferTorqueOf

/-- Let the valve have the resistance (x² + w)/((1 − p²)x² + w), and 1/(1 − p²) at antiparallel alignment. Then its rise above the parallel value, as a fraction of the full rise from parallel to antiparallel, is x²/(x² + w/(1 − p²)). -/
theorem reduced_resistance_eq (p w x : ℝ) (hp : 0 < p) (hw : 0 < w) (hx : 0 < x) (hne : 1 / (1 - p ^ 2) - 1 ≠ 0)
    (hne1 : (1 - p ^ 2) * x ^ 2 + w ≠ 0) (hne2 : 1 - p ^ 2 ≠ 0)
    (hne3 : x ^ 2 + w / (1 - p ^ 2) ≠ 0) :
    ((x ^ 2 + w) / ((1 - p ^ 2) * x ^ 2 + w) - 1) / (1 / (1 - p ^ 2) - 1) = x ^ 2 / (x ^ 2 + w / (1 - p ^ 2)) := by
  grind

/-- The torque p·y·sin th/(y + 1 + (y − 1)·cos th) at fixed current has the derivative −p·y/2 with respect to the angle th at antiparallel alignment, th = π. -/
theorem torque_slope_at_antiparallel (p y : ℝ) (hp : 0 < p) (hy : 0 < y) (hne : y + 1 + (y - 1) * cos π ≠ 0) :
    deriv (fun th ↦ p * y * sin th / (y + 1 + (y - 1) * cos th)) π = (-p) * y / 2 := by
  have hder : HasDerivAt (fun th ↦ p * y * sin th / (y + 1 + (y - 1) * cos th)) _ π :=
    ((hasDerivAt_id' _).sin.const_mul (p * y)).fun_div (((hasDerivAt_id' _).cos.const_mul (y - 1)).const_add (y + 1)) (by positivity)
  rw [hder.deriv]
  simp
  ring

end ResistanceAndSpinTransferTorqueOf
